import Mathlib

/-!
# Vibrational damping by electron–hole pairs at a Lorentzian level

A vibration of an adsorbate on a metal loses one quantum by exciting an electron from an occupied to an empty state. The adsorbate level has the Lorentzian density of states ρ(x) = D/(π((x − d)² + D²)) per spin, where x is the energy counted from the Fermi level, d > 0 the position of the level above the Fermi level and D its half width at half maximum. W is the vibrational quantum ħω, and u is the energy of the hole counted from the level position d, so that u + W is that of the electron. At zero temperature and to second order in the coupling, the rate relative to its value for a constant density of states is 1 + W²(ρ''/(3ρ) − (ρ'/ρ)²/6) up to order W², with ρ and its derivatives with respect to x taken at x = 0.
-/

open Real

namespace VibrationalDampingByElectronHolePairs

/-- The derivative of the Lorentzian density of states with respect to energy, divided by the density of states, equals 2d/(d² + D²) at the Fermi level. -/
theorem lorentzian_dos_relative_slope_at_fermi_level (d D : ℝ) (hd : 0 < d) (hD : 0 < D) (hne : D / (π * ((0 - d) ^ 2 + D ^ 2)) ≠ 0)
    (hne1 : π * ((0 - d) ^ 2 + D ^ 2) ≠ 0) :
    deriv (fun x ↦ D / (π * ((x - d) ^ 2 + D ^ 2))) 0 / (D / (π * ((0 - d) ^ 2 + D ^ 2))) = 2 * d / (d ^ 2 + D ^ 2) := by
  have hder : HasDerivAt (fun x ↦ D / (π * ((x - d) ^ 2 + D ^ 2))) _ 0 :=
    (hasDerivAt_const _ D).fun_div (((((hasDerivAt_id' _).sub_const d).fun_pow 2).add_const (D ^ 2)).const_mul π) (by positivity)
  rw [hder.deriv]
  field_simp
  ring

/-- With ρ''/ρ = (6d² − 2D²)/(d² + D²)² and ρ'/ρ = 2d/(d² + D²), the coefficient ρ''/(3ρ) − (ρ'/ρ)²/6 of W² in the relative rate equals 2(2d² − D²)/(3(d² + D²)²). -/
theorem curvature_term_sub_slope_term_eq (d D : ℝ) (hd : 0 < d) (hD : 0 < D) :
    (6 * d ^ 2 - 2 * D ^ 2) / (3 * (d ^ 2 + D ^ 2) ^ 2) - (2 * d / (d ^ 2 + D ^ 2)) ^ 2 / 6 = 2 * (2 * d ^ 2 - D ^ 2) / (3 * (d ^ 2 + D ^ 2) ^ 2) := by
  field_simp
  ring

/-- The product of the Lorentzian factors 1/(u² + D²) for the hole and 1/((u + W)² + D²) for the electron splits into partial fractions with these two denominators. -/
theorem hole_electron_lorentzian_product_partial_fractions (W D u : ℝ) (hW : 0 < W) (hD : 0 < D) (hne : (u ^ 2 + D ^ 2) * ((u + W) ^ 2 + D ^ 2) ≠ 0)
    (hne1 : u ^ 2 + D ^ 2 ≠ 0) (hne2 : (u + W) ^ 2 + D ^ 2 ≠ 0) :
    1 / ((u ^ 2 + D ^ 2) * ((u + W) ^ 2 + D ^ 2)) = ((1 - 2 * u / W) / (u ^ 2 + D ^ 2) + (3 + 2 * u / W) / ((u + W) ^ 2 + D ^ 2)) / (W ^ 2 + 4 * D ^ 2) := by
  field_simp
  ring

end VibrationalDampingByElectronHolePairs
